import Mathlib

/-!
# Sensitivities of exchange and anisotropy fields read from a hysteresis loop

Two identical magnetic layers are coupled antiferromagnetically, with the easy axis and the applied field along the film normal. Each layer rotates as a unit, with moment m per area, coupling energy J cos(θ₁ − θ₂) and anisotropy energy −k cos²θᵢ per area. All fields are μ₀H; BE = J/m is the exchange field and BA = 2k/m the anisotropy field.

In the loop, each state is assumed to survive until it stops being a local energy minimum. The antiparallel state gives way at uu in rising field, and the flopped state at dd in falling field. Written through uu and dd, fA is BA², fE is BE², and fS is the square of the field 2BE − BA at which the parallel state gives way in falling field. Ms is the saturation magnetization.
-/

open Real

namespace SensitivitiesOfExchangeAndAnisotropyFields

/-- The relative change of the anisotropy field per unit change of uu at fixed dd, computed as the uu-derivative of BA² divided by 2BA², is (2uu − dd)/(2uu(uu − dd)). -/
theorem anisotropy_field_relative_sensitivity_to_rising_jump (uu dd fA : ℝ) (huu : 0 < uu) (hdd : 0 < dd) (hne : 2 * fA ≠ 0)
    (hne1 : 2 * uu * (uu - dd) ≠ 0) (efA : fA = uu * (uu - dd) / 2) :
    deriv (fun uu ↦ uu * (uu - dd) / 2) uu / (2 * fA) = (2 * uu - dd) / (2 * uu * (uu - dd)) := by
  subst efA
  have hder : HasDerivAt (fun uu ↦ uu * (uu - dd) / 2) _ uu :=
    ((hasDerivAt_id' _).fun_mul ((hasDerivAt_id' _).sub_const dd)).div_const 2
  rw [hder.deriv]
  field_simp
  ring

/-- The relative change of the anisotropy field per unit change of dd at fixed uu, computed as the dd-derivative of BA² divided by 2BA², is −1/(2(uu − dd)). -/
theorem anisotropy_field_relative_sensitivity_to_falling_drop (uu dd fA : ℝ) (huu : 0 < uu) (hdd : 0 < dd) (hne : 2 * fA ≠ 0)
    (hne1 : 2 * (uu - dd) ≠ 0) (efA : fA = uu * (uu - dd) / 2) :
    deriv (fun dd ↦ uu * (uu - dd) / 2) dd / (2 * fA) = (-1) / (2 * (uu - dd)) := by
  subst efA
  have hder : HasDerivAt (fun dd ↦ uu * (uu - dd) / 2) _ dd :=
    (((hasDerivAt_id' _).const_sub uu).const_mul uu).div_const 2
  rw [hder.deriv]
  field_simp

/-- The relative change of the exchange field per unit change of dd at fixed uu, computed as the dd-derivative of BE² divided by 2BE², is 1/(uu + dd) + 1/(2(uu − dd)). -/
theorem exchange_field_relative_sensitivity_to_falling_drop (uu dd fE : ℝ) (huu : 0 < uu) (hdd : 0 < dd) (hne : 8 * (uu - dd) ≠ 0)
    (hne1 : 2 * fE ≠ 0) (hne2 : 2 * (uu - dd) ≠ 0)
    (efE : fE = (uu + dd) ^ 2 * uu / (8 * (uu - dd))) :
    deriv (fun dd ↦ (uu + dd) ^ 2 * uu / (8 * (uu - dd))) dd / (2 * fE) = 1 / (uu + dd) + 1 / (2 * (uu - dd)) := by
  subst efE
  have hder : HasDerivAt (fun dd ↦ (uu + dd) ^ 2 * uu / (8 * (uu - dd))) _ dd :=
    ((((hasDerivAt_id' _).const_add uu).fun_pow 2).mul_const uu).fun_div (((hasDerivAt_id' _).const_sub uu).const_mul 8) hne
  rw [hder.deriv]
  grind

/-- For the field at which the parallel state gives way, the relative change per unit change of uu at fixed dd, computed as the uu-derivative of its square fS divided by 2fS, is −dd/(2uu(uu − dd)). -/
theorem saturation_exit_field_relative_sensitivity_to_rising_jump (uu dd fS : ℝ) (huu : 0 < uu) (hdd : 0 < dd) (hne : uu - dd ≠ 0) (hne1 : 2 * fS ≠ 0)
    (hne2 : 2 * uu * (uu - dd) ≠ 0) (efS : fS = 2 * uu * dd ^ 2 / (uu - dd)) :
    deriv (fun uu ↦ 2 * uu * dd ^ 2 / (uu - dd)) uu / (2 * fS) = (-dd) / (2 * uu * (uu - dd)) := by
  subst efS
  have hder : HasDerivAt (fun uu ↦ 2 * uu * dd ^ 2 / (uu - dd)) _ uu :=
    (((hasDerivAt_id' _).const_mul 2).mul_const (dd ^ 2)).fun_div ((hasDerivAt_id' _).sub_const dd) hne
  rw [hder.deriv]
  field_simp
  ring

/-- For the field at which the parallel state gives way, the relative change per unit change of dd at fixed uu, computed as the dd-derivative of its square fS divided by 2fS, is 1/dd + 1/(2(uu − dd)). -/
theorem saturation_exit_field_relative_sensitivity_to_falling_drop (uu dd fS : ℝ) (huu : 0 < uu) (hdd : 0 < dd) (hne : uu - dd ≠ 0) (hne1 : 2 * fS ≠ 0)
    (hne2 : 2 * (uu - dd) ≠ 0) (efS : fS = 2 * uu * dd ^ 2 / (uu - dd)) :
    deriv (fun dd ↦ 2 * uu * dd ^ 2 / (uu - dd)) dd / (2 * fS) = 1 / dd + 1 / (2 * (uu - dd)) := by
  subst efS
  have hder : HasDerivAt (fun dd ↦ 2 * uu * dd ^ 2 / (uu - dd)) _ dd :=
    (((hasDerivAt_id' _).fun_pow 2).const_mul (2 * uu)).fun_div ((hasDerivAt_id' _).const_sub uu) hne
  rw [hder.deriv]
  field_simp
  ring

/-- Twice the anisotropy energy density Ms·BA/2, divided by the flopped-state susceptibility Ms/(2BE − BA), equals BA(2BE − BA). For BA < BE this is the square of the field at which the antiparallel and flopped states have equal energy at zero temperature. -/
theorem equal_energy_spin_flop_field_sq_from_susceptibility (BE BA Ms : ℝ) (hBE : 0 < BE) (hBA : 0 < BA) (hMs : 0 < Ms)
    (hne : Ms / (2 * BE - BA) ≠ 0) (hne1 : 2 * BE - BA ≠ 0) :
    2 * (Ms * BA / 2) / (Ms / (2 * BE - BA)) = BA * (2 * BE - BA) := by
  field_simp

end SensitivitiesOfExchangeAndAnisotropyFields
